import Mathlib

/-!
# Surface plasmons on a Drude metal: the quadratic for the squared frequency

A flat interface separates a dielectric of relative permittivity d > 0 from a Drude metal. Both media are local, isotropic, lossless and nonmagnetic. A TM wave runs along the interface with angular frequency ω and wavenumber k. With ω_p the plasma frequency in the Drude term and c the speed of light in vacuum, x = ω²/ω_p² and y = c²k²/ω_p². The metal has relative permittivity ε = g − 1/x, where g > 0 is its high-frequency value. The premise is the squared TM matching condition in the form c²k²/ω² = εd/(ε + d), or, cross-multiplied, x·d·ε = y·(ε + d). At fixed k it leads to the quadratic P = d·g·x² − (d + (g + d)·y)·x + y, whose zeros are the candidate values of x.
-/

open Real

namespace SurfacePlasmonsOnADrudeMetal

/-- With the Drude permittivity ε = g − 1/x inserted, the difference x·d·ε − y·(ε + d) between the two sides of the cross-multiplied dispersion relation, times x, equals the quadratic P. -/
theorem drude_dispersion_difference_eq_quadratic (g d x y P : ℝ) (hg : 0 < g) (hd : 0 < d) (hx : 0 < x) (hy : 0 < y)
    (eP : P = d * g * x ^ 2 - (d + (g + d) * y) * x + y) :
    x * (x * d * (g - 1 / x) - y * (g + d - 1 / x)) = P := by
  subst eP
  field_simp
  ring

/-- At x = 1/(g + d), where the metal's permittivity equals −d, the quadratic takes the value −d²/(g + d)². -/
theorem quadratic_at_metal_permittivity_neg_dielectric (g d y : ℝ) (hg : 0 < g) (hd : 0 < d) (hy : 0 < y) :
    d * g * (1 / (g + d)) ^ 2 - (d + (g + d) * y) * (1 / (g + d)) + y = (-d ^ 2) / (g + d) ^ 2 := by
  field_simp
  ring

/-- At x = 1/g, where the metal's permittivity is zero, the quadratic takes the value −d·y/g. -/
theorem quadratic_at_metal_permittivity_zero (g d y : ℝ) (hg : 0 < g) (hd : 0 < d) (hy : 0 < y) :
    d * g * (1 / g) ^ 2 - (d + (g + d) * y) * (1 / g) + y = (-d) * y / g := by
  field_simp
  ring

end SurfacePlasmonsOnADrudeMetal
